import Mathlib

/-!
# SiO pressure over silicon nitride, oxynitride and silica under nitrogen

An ideal gas of N₂, O₂ and SiO is in equilibrium at temperature T with pure condensed phases of N/Si ratio a and O/Si ratio b. Here x = ln(p(O₂)/p°) and y = ln(p(N₂)/p°), with p° = 1 bar. The symbols ua, ub, uc and uv are the standard Gibbs energies of formation, per mole of silicon and divided by RT, of Si₃N₄, Si₂N₂O, SiO₂ and gaseous SiO. Over a phase with such a reduced energy u, mass action gives z = ln(p(SiO)/p°) = u − uv − a·y/2 + (1−b)·x/2. In the last two theorems, ua and ub instead belong to general phases with O/Si ratios bi and bj respectively, whose N/Si ratios follow from charge balance, 3a + 2b = 4; eta is a shift of y.
-/

open Real

namespace SioPressureOverSiliconNitrideOxynitride

/-- The logarithmic SiO pressure over Si₃N₄ minus that over Si₂N₂O equals (x − x_AB)/4, where x_AB = 4(ub − ua) + 2y/3 is the boundary between the two phases. -/
theorem nitride_minus_oxynitride_log_sio_pressure (x y ua ub uv : ℝ) :
    ua - uv - 2 * y / 3 + x / 2 - (ub - uv - y / 2 + x / 4) = (x - (4 * (ub - ua) + 2 * y / 3)) / 4 := by
  ring

/-- The logarithmic SiO pressure over Si₂N₂O minus that over SiO₂ equals 3(x − x_BC)/4, where x_BC = 4(uc − ub)/3 + 2y/3 is the boundary between the two phases. -/
theorem oxynitride_minus_silica_log_sio_pressure (x y ub uc uv : ℝ) :
    ub - uv - y / 2 + x / 4 - (uc - uv - x / 2) = 3 * (x - (4 * (uc - ub) / 3 + 2 * y / 3)) / 4 := by
  ring

/-- The logarithmic oxygen pressure at the Si₂N₂O/SiO₂ boundary minus that at the Si₃N₄/Si₂N₂O boundary equals (16/3)(3ua/4 + uc/4 − ub), whatever the nitrogen pressure. -/
theorem oxynitride_field_width_independent_of_nitrogen (y ua ub uc : ℝ) :
    4 * (uc - ub) / 3 + 2 * y / 3 - (4 * (ub - ua) + 2 * y / 3) = 16 * (3 * ua / 4 + uc / 4 - ub) / 3 := by
  ring

/-- The logarithmic SiO pressure at the Si₂N₂O/SiO₂ boundary, 2ub/3 + uc/3 − uv − y/3, minus that at the Si₃N₄/Si₂N₂O boundary, 2ub − ua − uv − y/3, equals (4/3)(3ua/4 + uc/4 − ub), whatever the nitrogen pressure. -/
theorem log_sio_pressure_difference_between_boundaries (y ua ub uc uv : ℝ) :
    2 * ub / 3 + uc / 3 - uv - y / 3 - (2 * ub - ua - uv - y / 3) = 4 * (3 * ua / 4 + uc / 4 - ub) / 3 := by
  ring

/-- For a charge-balanced phase with O/Si ratio bi > 0, shifting y by eta and x by 2·eta/3 changes the logarithmic SiO pressure by −eta/3. -/
theorem nitrogen_shift_translates_log_sio_pressure_line (x y ua uv eta bi : ℝ) (hbi : 0 < bi) :
    ua - uv - (4 - 2 * bi) * (y + eta) / 6 + (1 - bi) * (x + 2 * eta / 3) / 2 = ua - uv - (4 - 2 * bi) * y / 6 + (1 - bi) * x / 2 - eta / 3 := by
  ring

/-- For two charge-balanced phases with distinct positive O/Si ratios bi and bj, take the sum of their logarithmic SiO pressures with weights (bj − 1)/(bj − bi) and (1 − bi)/(bj − bi). Its derivative with respect to y at fixed x is −1/3. -/
theorem weighted_log_sio_pressure_nitrogen_slope_neg_one_third (x y ua ub uv bi bj : ℝ) (hbi : 0 < bi) (hbj : 0 < bj) (hne : bj - bi ≠ 0) :
    deriv (fun y ↦ ((bj - 1) * (ua - uv - (4 - 2 * bi) * y / 6 + (1 - bi) * x / 2) + (1 - bi) * (ub - uv - (4 - 2 * bj) * y / 6 + (1 - bj) * x / 2)) / (bj - bi)) y = (-1) / 3 := by
  have hder : HasDerivAt (fun y ↦ ((bj - 1) * (ua - uv - (4 - 2 * bi) * y / 6 + (1 - bi) * x / 2) + (1 - bi) * (ub - uv - (4 - 2 * bj) * y / 6 + (1 - bj) * x / 2)) / (bj - bi)) _ y :=
    (((((((hasDerivAt_id' _).const_mul (4 - 2 * bi)).div_const 6).const_sub (ua - uv)).add_const ((1 - bi) * x / 2)).const_mul (bj - 1)).fun_add ((((((hasDerivAt_id' _).const_mul (4 - 2 * bj)).div_const 6).const_sub (ub - uv)).add_const ((1 - bj) * x / 2)).const_mul (1 - bi))).div_const (bj - bi)
  rw [hder.deriv]
  field_simp
  ring

end SioPressureOverSiliconNitrideOxynitride
